import Mathlib

/-!
# Zero-mode crossing of Landau levels in the BHZ model

The BHZ model describes the subbands E1 and H1 of a quantum well by two uncoupled blocks, plus and minus. Measured from a common offset, the diagonal elements of both are M − (D + B)k² for E1 and −M − (D − B)k² for H1, with k the in-plane wave vector. In a perpendicular magnetic field bz, each block has one unpaired Landau level, its zero mode, with k² = w·bz: pure E1 in the plus block, pure H1 in the minus block. Here w = e/ħ, u is the Bohr magneton, and g1 and g2 are the g-factors of E1 and H1. The Zeeman energies are g1·u·bz/2 and g2·u·bz/2 in the plus block and their negatives in the minus block.

Without Zeeman terms, the zero modes cross at M = B·s with energy −D·s, where s is the inverse square of the magnetic length there. The other levels come from pairs of oscillator states n (E1 in plus, H1 in minus) and n − 1.
-/

open Real

namespace ZeroModeCrossingOfLandauLevels

/-- With Zeeman terms included, the zero modes of the two blocks have equal energies at the field bz = M / (B·w − (g1 + g2)·u/4). The denominator is assumed to be non-zero. -/
theorem zero_modes_equal_at_zeeman_crossing_field (B D M g1 g2 u w bz : ℝ) (hg1 : 0 < g1) (hg2 : 0 < g2) (hu : 0 < u) (hw : 0 < w)
    (hne : B * w - (g1 + g2) * u / 4 ≠ 0) (ebz : bz = M / (B * w - (g1 + g2) * u / 4)) :
    M - (D + B) * w * bz + g1 * u * bz / 2 = (-M) - (D - B) * w * bz - g2 * u * bz / 2 := by
  subst ebz
  grind

/-- At the zero-mode crossing without Zeeman terms, take the two diagonal elements of pair n in the plus block, each minus the crossing energy. Their product is 4n(n − 1)(D² − B²)s². -/
theorem plus_block_reduced_diagonal_product_at_crossing (B D s n : ℝ) (hs : 0 < s) (hn : 0 < n) :
    (B * s - (D + B) * (2 * n + 1) * s + D * s) * ((-B) * s - (D - B) * (2 * n - 1) * s + D * s) = 4 * n * (n - 1) * (D ^ 2 - B ^ 2) * s ^ 2 := by
  ring

/-- At the same crossing, the two diagonal elements of pair n in the minus block, each minus the crossing energy, also have the product 4n(n − 1)(D² − B²)s². -/
theorem minus_block_reduced_diagonal_product_at_crossing (B D s n : ℝ) (hs : 0 < s) (hn : 0 < n) :
    (B * s - (D + B) * (2 * n - 1) * s + D * s) * ((-B) * s - (D - B) * (2 * n + 1) * s + D * s) = 4 * n * (n - 1) * (D ^ 2 - B ^ 2) * s ^ 2 := by
  ring

end ZeroModeCrossingOfLandauLevels
